import Mathlib

/-!
# Generalised Langevin equation: counterterm, initial slip and Ohmic bath

A coordinate q (value qq, initially q0) of mass Mq couples through the energy −cb·q·x to a harmonic oscillator with coordinate x, mass mb, angular frequency Om and initial velocity u0. The symbol y is a value of x (in ξ, its initial value). With g2 = cb²/(Mq·mb·Om²) and the counterterm ½Mq·g2·q², eliminating x gives a generalised Langevin equation with memory kernel γ(t) = g2·cos(Om·t) at time t, random force ξ(t) = cb·[y·cos(Om·t)+(u0/Om)·sin(Om·t)] and initial slip −Mq·γ(t)·q0.

For a harmonic potential of angular frequency ws and an Ohmic bath with Drude cutoff Λ and kernel γ(0)·exp(−Λ|t|), the response to unit initial velocity has the Laplace transform (z+Λ)/[(z²+ws²)(z+Λ)+γ(0)·z], with Laplace variable z. For underdamped motion, ks is the decay rate of the non-oscillating part and Gs that of the oscillation's squared envelope.
-/

open Real

namespace GeneralisedLangevinEquationCountertermInitialSlip

/-- The oscillator's potential energy plus the coupling energy equals a harmonic well centred at cb·qq/(mb·Om²), minus ½Mq·g2·qq², the amount of the counterterm. -/
theorem oscillator_energy_completed_square (Mq mb cb Om y qq g2 : ℝ) (hMq : 0 < Mq) (hmb : 0 < mb) (hcb : 0 < cb) (hOm : 0 < Om)
    (eg2 : g2 = cb ^ 2 / (Mq * mb * Om ^ 2)) :
    mb * Om ^ 2 * y ^ 2 / 2 - cb * qq * y = mb * Om ^ 2 * (y - cb * qq / (mb * Om ^ 2)) ^ 2 / 2 - Mq * g2 * qq ^ 2 / 2 := by
  subst eg2
  field_simp
  ring

/-- Replacing the oscillator's initial position y by y − cb·q0/(mb·Om²) in the random force gives ξ(t) − Mq·γ(t)·q0, the random force plus the initial slip. -/
theorem shifted_random_force_eq_force_plus_initial_slip (t Mq mb cb Om q0 u0 y g2 : ℝ) (ht : 0 < t) (hMq : 0 < Mq) (hmb : 0 < mb) (hcb : 0 < cb)
    (hOm : 0 < Om) (eg2 : g2 = cb ^ 2 / (Mq * mb * Om ^ 2)) :
    cb * ((y - cb * q0 / (mb * Om ^ 2)) * cos (Om * t) + u0 / Om * sin (Om * t)) = cb * (y * cos (Om * t) + u0 / Om * sin (Om * t)) - Mq * g2 * cos (Om * t) * q0 := by
  subst eg2
  field_simp
  ring

/-- With Λ = ks + Gs and γ(0) = Gs·(ks + ws²/ks), the denominator (z² + ws²)(z + Λ) + γ(0)·z of the Ohmic-bath response factorises as (z + ks)(z² + Gs·z + ws²·Λ/ks), for positive z, ws, Gs and ks. -/
theorem ohmic_response_denominator_factorises (z ws Gs ks : ℝ) (hz : 0 < z) (hws : 0 < ws) (hGs : 0 < Gs) (hks : 0 < ks) :
    (z ^ 2 + ws ^ 2) * (z + ks + Gs) + Gs * (ks + ws ^ 2 / ks) * z = (z + ks) * (z ^ 2 + Gs * z + ws ^ 2 * (ks + Gs) / ks) := by
  field_simp
  ring

end GeneralisedLangevinEquationCountertermInitialSlip
